import Mathlib

/-!
# Anode hole injection: band edges and the energy balance of the hole

An electron tunnels through an uncharged oxide between electrodes of one semiconductor and, conserving energy, creates an electron–hole pair at the anode interface. Energy zero is the cathode's interface conduction edge.

Energies: vv, elementary charge q times oxide voltage; gg, semiconductor gap; ppe and pph, electron and hole barriers (band offsets); e1, e2, final electrons' heights above the anode conduction edge; eh, hole depth below the anode valence edge. Lengths: ll, oxide thickness; xx and ss, distances from the cathode and anode interfaces.

With relaxed premises: phix, q times the local potential in a charged oxide (zero at the cathode); ez, the electron's starting energy; wl, its transit loss; da, db, depths of the lowest open final levels below the anode conduction edge.

The hole's energy share u = eh/(vv−gg) has weight √u(1−u)², assuming equiprobable final states and square-root densities of states.
-/

open Real

namespace AnodeHoleInjectionBandEdgesAnd

/-- At position xx, the oxide conduction edge lies above the oxide valence edge by ppe + gg + pph, independently of position and voltage. -/
theorem oxide_gap_eq_semiconductor_gap_add_barriers (vv gg pph ppe ll xx : ℝ) (hvv : 0 < vv) (hgg : 0 < gg) (hpph : 0 < pph) (hppe : 0 < ppe)
    (hll : 0 < ll) (hxx : 0 < xx) :
    ppe - vv * xx / ll - ((-gg) - pph - vv * xx / ll) = ppe + gg + pph := by
  ring

/-- Stepping down by the electron barrier from the oxide conduction edge at the anode interface puts the anode conduction edge at −vv. -/
theorem anode_conduction_edge_eq_neg_voltage_energy (vv ppe ll : ℝ) (hvv : 0 < vv) (hppe : 0 < ppe) (hll : 0 < ll) :
    ppe - vv * ll / ll - ppe = -vv := by
  field_simp
  ring

/-- Stepping up by the hole barrier from the oxide valence edge at the anode interface puts the anode valence edge at −vv − gg. -/
theorem anode_valence_edge_eq_neg_voltage_energy_sub_gap (vv gg pph ll : ℝ) (hvv : 0 < vv) (hgg : 0 < gg) (hpph : 0 < pph) (hll : 0 < ll) :
    (-gg) - pph - vv * ll / ll + pph = (-vv) - gg := by
  field_simp
  ring

/-- If the electron arrives with total energy 0 and the two electrons end e1 and e2 above the anode conduction edge, the emptied level given by energy conservation lies vv − gg − e1 − e2 below the anode valence edge. -/
theorem hole_depth_from_energy_conservation (vv gg e1 e2 : ℝ) (hvv : 0 < vv) (hgg : 0 < gg) (he1 : 0 < e1) (he2 : 0 < e2) :
    (-vv) - gg - ((-vv) + e1 + ((-vv) + e2) - 0) = vv - gg - e1 - e2 := by
  ring

/-- A hole whose depth below the anode valence edge is the whole excess energy vv − gg corresponds to an emptied level at −2·vv. -/
theorem level_of_hole_taking_all_excess_energy (vv gg : ℝ) (hvv : 0 < vv) (hgg : 0 < gg) :
    (-vv) - gg - (vv - gg) = (-2) * vv := by
  ring

/-- At distance ss from the anode interface, the hole's kinetic energy, defined as the oxide valence edge minus the emptied level, equals eh − pph + vv·ss/ll. -/
theorem hole_kinetic_energy_in_uncharged_oxide (vv gg pph ll ss eh : ℝ) (hvv : 0 < vv) (hgg : 0 < gg) (hpph : 0 < pph) (hll : 0 < ll)
    (hss : 0 < ss) (heh : 0 < eh) :
    (-gg) - pph - vv * (ll - ss) / ll - ((-vv) - gg - eh) = eh - pph + vv * ss / ll := by
  field_simp
  ring

/-- For u > 0, the weight √u(1 − u)² of the hole's energy share expands to u^(1/2) − 2u^(3/2) + u^(5/2). -/
theorem hole_share_weight_expansion (u : ℝ) (hu : 0 < u) :
    √u * (1 - u) ^ 2 = √u - 2 * (√u) ^ 3 + (√u) ^ 5 := by
  grind

/-- Let the electron start with energy ez and lose wl, and let the two electrons end da and db below the anode conduction edge. The hole's depth minus the hole barrier then equals vv minus the shifted threshold energy gg + pph − ez + wl − da − db. -/
theorem hole_excess_over_barrier_with_shifted_threshold (vv gg pph ez wl da db : ℝ) (hvv : 0 < vv) (hgg : 0 < gg) (hpph : 0 < pph) (hez : 0 < ez)
    (hwl : 0 < wl) (hda : 0 < da) (hdb : 0 < db) :
    (-vv) - gg - ((-vv) - da + ((-vv) - db) - (ez - wl)) - pph = vv - (gg + pph - ez + wl - da - db) := by
  ring

/-- At a point of the oxide where the potential lowers the electron levels by phix, the hole's kinetic energy, defined as the oxide valence edge minus the emptied level, equals eh − pph + (vv − phix). -/
theorem hole_kinetic_energy_in_charged_oxide (vv gg pph eh phix : ℝ) (hvv : 0 < vv) (hgg : 0 < gg) (hpph : 0 < pph) (heh : 0 < eh)
    (hphix : 0 < phix) :
    (-gg) - pph - phix - ((-vv) - gg - eh) = eh - pph + (vv - phix) := by
  ring

end AnodeHoleInjectionBandEdgesAnd
